import Mathlib

/-!
# Derivative coupling and diagonal correction in the linear vibronic coupling model

Two coordinate-independent diabatic states of opposite symmetry have half gap ds = De+d1·Q1+d2·Q2 and coupling cs = lm·Qy. Q1, Q2 (tuning modes) and Qy (coupling mode) are dimensionless normal coordinates; De is the half gap at the origin, d1, d2 its slopes, lm the coupling constant. De, d1, d2, lm, Qy are taken positive. The adiabatic half gap is rs = √(ds²+cs²). The mixing angle is θ = π/4 − arctan(ds/cs)/2; its gradient is the derivative coupling. Along Q1, z is the displacement from the diabatic crossing in units of cs/d1, and w = z². The diagonal correction is D = (As·cs²+Bs·ds²)/(8·rs⁴), where As sums vibrational quantum times squared slope over the tuning modes, and Bs is the coupling mode's quantum times lm². Around the conical intersection, rr and ph are polar radius and angle; gs is D's angular factor.
-/

open Real

namespace DerivativeCouplingAndDiagonalCorrectionIn

/-- The derivative of the mixing angle with respect to the tuning coordinate Q1 is −cs·d1/(2·rs²). -/
theorem mixing_angle_deriv_first_tuning_mode (lm De d1 d2 Qy Q1 Q2 cs ds rs : ℝ) (hlm : 0 < lm) (hDe : 0 < De) (hd1 : 0 < d1)
    (hd2 : 0 < d2) (hQy : 0 < Qy) (hne : 2 * rs ^ 2 ≠ 0) (ecs : cs = lm * Qy)
    (eds : ds = De + d1 * Q1 + d2 * Q2) (ers : rs = √(ds ^ 2 + cs ^ 2)) :
    deriv (fun Q1 ↦ π / 4 - arctan ((De + d1 * Q1 + d2 * Q2) / (lm * Qy)) / 2) Q1 = (-cs) * d1 / (2 * rs ^ 2) := by
  subst ers eds ecs
  have hder : HasDerivAt (fun Q1 ↦ π / 4 - arctan ((De + d1 * Q1 + d2 * Q2) / (lm * Qy)) / 2) _ Q1 :=
    ((((((hasDerivAt_id' _).const_mul d1).const_add De).add_const (d2 * Q2)).div_const (lm * Qy)).arctan.div_const 2).const_sub (π / 4)
  rw [hder.deriv]
  field_simp
  rw [Real.sq_sqrt (by positivity)]
  ring

/-- The derivative of the mixing angle with respect to the tuning coordinate Q2 is −cs·d2/(2·rs²). -/
theorem mixing_angle_deriv_second_tuning_mode (lm De d1 d2 Qy Q1 Q2 cs ds rs : ℝ) (hlm : 0 < lm) (hDe : 0 < De) (hd1 : 0 < d1)
    (hd2 : 0 < d2) (hQy : 0 < Qy) (hne : 2 * rs ^ 2 ≠ 0) (ecs : cs = lm * Qy)
    (eds : ds = De + d1 * Q1 + d2 * Q2) (ers : rs = √(ds ^ 2 + cs ^ 2)) :
    deriv (fun Q2 ↦ π / 4 - arctan ((De + d1 * Q1 + d2 * Q2) / (lm * Qy)) / 2) Q2 = (-cs) * d2 / (2 * rs ^ 2) := by
  subst ers eds ecs
  have hder : HasDerivAt (fun Q2 ↦ π / 4 - arctan ((De + d1 * Q1 + d2 * Q2) / (lm * Qy)) / 2) _ Q2 :=
    (((((hasDerivAt_id' _).const_mul d2).const_add (De + d1 * Q1)).div_const (lm * Qy)).arctan.div_const 2).const_sub (π / 4)
  rw [hder.deriv]
  field_simp
  rw [Real.sq_sqrt (by positivity)]
  ring

/-- The derivative of the mixing angle with respect to the coupling coordinate Qy is ds·lm/(2·rs²). -/
theorem mixing_angle_deriv_coupling_mode (lm De d1 d2 Qy Q1 Q2 ds cs rs : ℝ) (hlm : 0 < lm) (hDe : 0 < De) (hd1 : 0 < d1)
    (hd2 : 0 < d2) (hQy : 0 < Qy) (hne : 2 * rs ^ 2 ≠ 0) (eds : ds = De + d1 * Q1 + d2 * Q2)
    (ecs : cs = lm * Qy) (ers : rs = √(ds ^ 2 + cs ^ 2)) :
    deriv (fun Qy ↦ π / 4 - arctan ((De + d1 * Q1 + d2 * Q2) / (lm * Qy)) / 2) Qy = ds * lm / (2 * rs ^ 2) := by
  subst ers ecs eds
  have hder : HasDerivAt (fun Qy ↦ π / 4 - arctan ((De + d1 * Q1 + d2 * Q2) / (lm * Qy)) / 2) _ Qy :=
    (((hasDerivAt_const _ (De + d1 * Q1 + d2 * Q2)).fun_div ((hasDerivAt_id' _).const_mul lm) (by positivity)).arctan.div_const 2).const_sub (π / 4)
  rw [hder.deriv]
  field_simp
  rw [Real.sq_sqrt (by positivity)]
  ring

/-- Along Q1 at fixed Q2 and Qy, the derivative of the mixing angle at reduced position z is the negative Lorentzian −1/(2Γ(1+z²)), with half width Γ = cs/d1. -/
theorem tuning_path_coupling_is_negative_lorentzian (lm De d1 d2 Qy Q2 z cs : ℝ) (hlm : 0 < lm) (hDe : 0 < De) (hd1 : 0 < d1) (hd2 : 0 < d2)
    (hQy : 0 < Qy) (hne : 2 * (cs / d1) * (1 + z ^ 2) ≠ 0) (ecs : cs = lm * Qy) :
    deriv (fun Q1 ↦ π / 4 - arctan ((De + d1 * Q1 + d2 * Q2) / (lm * Qy)) / 2) (((-De) - d2 * Q2 + z * cs) / d1) = (-1) / (2 * (cs / d1) * (1 + z ^ 2)) := by
  subst ecs
  have hder : HasDerivAt (fun Q1 ↦ π / 4 - arctan ((De + d1 * Q1 + d2 * Q2) / (lm * Qy)) / 2) _ (((-De) - d2 * Q2 + z * (lm * Qy)) / d1) :=
    ((((((hasDerivAt_id' _).const_mul d1).const_add De).add_const (d2 * Q2)).div_const (lm * Qy)).arctan.div_const 2).const_sub (π / 4)
  rw [hder.deriv]
  field_simp
  ring

/-- For a single tuning mode with decreasing diabatic half gap De − d1·Q1, the derivative of the mixing angle with respect to Q1 at reduced position z is the positive Lorentzian 1/(2Γ(1+z²)), with half width Γ = cs/d1. -/
theorem tuning_path_coupling_is_positive_lorentzian_for_negative_slope (lm De d1 Qy z cs : ℝ) (hlm : 0 < lm) (hDe : 0 < De) (hd1 : 0 < d1) (hQy : 0 < Qy)
    (hne : 2 * (cs / d1) * (1 + z ^ 2) ≠ 0) (ecs : cs = lm * Qy) :
    deriv (fun Q1 ↦ π / 4 - arctan ((De - d1 * Q1) / (lm * Qy)) / 2) ((De + z * cs) / d1) = 1 / (2 * (cs / d1) * (1 + z ^ 2)) := by
  subst ecs
  have hder : HasDerivAt (fun Q1 ↦ π / 4 - arctan ((De - d1 * Q1) / (lm * Qy)) / 2) _ ((De + z * (lm * Qy)) / d1) :=
    (((((hasDerivAt_id' _).const_mul d1).const_sub De).div_const (lm * Qy)).arctan.div_const 2).const_sub (π / 4)
  rw [hder.deriv]
  field_simp
  ring

/-- For positive As, Bs and w, the profile (As + Bs·w)/(1+w)², which is 8·cs²·D along a tuning path, has derivative (Bs − 2·As − Bs·w)/(1+w)³ with respect to w. -/
theorem diagonal_correction_profile_deriv_in_squared_position (As Bs w : ℝ) (hAs : 0 < As) (hBs : 0 < Bs) (hw : 0 < w) :
    deriv (fun w ↦ (As + Bs * w) / (1 + w) ^ 2) w = (Bs - 2 * As - Bs * w) / (1 + w) ^ 3 := by
  have hder : HasDerivAt (fun w ↦ (As + Bs * w) / (1 + w) ^ 2) _ w :=
    (((hasDerivAt_id' _).const_mul Bs).const_add As).fun_div (((hasDerivAt_id' _).const_add 1).fun_pow 2) (by positivity)
  rw [hder.deriv]
  field_simp
  ring

/-- For one tuning mode, in polar coordinates with ds = d1·rr·cos(ph) and cs = lm·rr·sin(ph), the diagonal correction at distance rr > 0 from the intersection equals gs/rr². The factor gs is a function of the angle ph and the model constants, independent of rr. -/
theorem diagonal_correction_inverse_square_in_distance (lm d1 As Bs rr ph gs : ℝ) (hlm : 0 < lm) (hd1 : 0 < d1) (hAs : 0 < As) (hBs : 0 < Bs)
    (hrr : 0 < rr) (hne : 8 * (d1 ^ 2 * (cos ph) ^ 2 + lm ^ 2 * (sin ph) ^ 2) ^ 2 ≠ 0)
    (hne1 : 8 * ((d1 * rr * cos ph) ^ 2 + (lm * rr * sin ph) ^ 2) ^ 2 ≠ 0)
    (egs : gs = (As * lm ^ 2 * (sin ph) ^ 2 + Bs * d1 ^ 2 * (cos ph) ^ 2) / (8 * (d1 ^ 2 * (cos ph) ^ 2 + lm ^ 2 * (sin ph) ^ 2) ^ 2)) :
    (As * (lm * rr * sin ph) ^ 2 + Bs * (d1 * rr * cos ph) ^ 2) / (8 * ((d1 * rr * cos ph) ^ 2 + (lm * rr * sin ph) ^ 2) ^ 2) = gs / rr ^ 2 := by
  subst egs
  field_simp

end DerivativeCouplingAndDiagonalCorrectionIn
